import Mathlib

/-!
# Addition energies and thermopower of a Coulomb-blockaded dot

A quantum dot exchanges electrons with two leads by sequential tunnelling. Its charging energy is U(N) = E1·(N − n)², where N is the number of electrons, n the gate charge in units of electrons, and E1 = e²/(2C), with elementary charge e and total capacitance C. The addition energy is Δ = U(N+1) − U(N). The dot is treated as a metallic island, whose thermopower at temperature T is taken as S = −Δ/(2eT); for comparison, a dot with a single discrete level is also considered.

In the statements with Fermi functions, energies are in units of k_BT. There D is the addition energy of the island, or the energy of the single level above the electrochemical potential of the colder lead at T. The symbol x is the electron energy in the lead measured from D/2, and tt is the temperature excess of the hotter lead divided by T.
-/

open Real

namespace AdditionEnergiesAndThermopowerOfA

/-- Adding one electron to a dot that holds N electrons changes the charging energy by 2·E1·(N + 1/2 − n). -/
theorem addition_energy_eq (E1 n N : ℝ) (hE1 : 0 < E1) (hn : 0 < n) (hN : 0 < N) :
    E1 * (N + 1 - n) ^ 2 - E1 * (N - n) ^ 2 = 2 * E1 * (N + 1 / 2 - n) := by
  ring

/-- Successive addition energies at fixed gate charge differ by 2·E1. -/
theorem addition_energy_spacing (E1 n N : ℝ) (hE1 : 0 < E1) (hn : 0 < n) (hN : 0 < N) :
    E1 * (N + 2 - n) ^ 2 - 2 * E1 * (N + 1 - n) ^ 2 + E1 * (N - n) ^ 2 = 2 * E1 := by
  ring

/-- At fixed electron number, the metallic-island thermopower multiplied by eT, which is −Δ/2, has the derivative E1 with respect to the gate charge n. -/
theorem deriv_scaled_island_thermopower_gate_charge (E1 n N : ℝ) (hE1 : 0 < E1) (hn : 0 < n) (hN : 0 < N) :
    deriv (fun n ↦ (-(E1 * (N + 1 - n) ^ 2 - E1 * (N - n) ^ 2)) / 2) n = E1 := by
  have hder : HasDerivAt (fun n ↦ (-(E1 * (N + 1 - n) ^ 2 - E1 * (N - n) ^ 2)) / 2) _ n :=
    (((((hasDerivAt_id' _).const_sub (N + 1)).fun_pow 2).const_mul E1).fun_sub ((((hasDerivAt_id' _).const_sub N).fun_pow 2).const_mul E1)).fun_neg.div_const 2
  rw [hder.deriv]
  ring

/-- The product of the lead's occupation at energy D/2 + x and the island's vacancy at x − D/2, measured from the island's own Fermi level, is unchanged when x is replaced by −x. -/
theorem island_tunnelling_weight_even (x D : ℝ) :
    1 / (exp (D / 2 + x) + 1) * (1 - 1 / (exp (x - D / 2) + 1)) = 1 / (exp (D / 2 - x) + 1) * (1 - 1 / (exp ((-x) - D / 2) + 1)) := by
  simp only [Real.exp_add, Real.exp_sub, Real.exp_neg]
  field_simp
  ring

/-- At the energy of the single level, the hotter lead has the same Fermi occupation as the colder one if its electrochemical potential is shifted by −D·tt relative to the colder lead. -/
theorem single_level_lead_occupations_eq (tt D : ℝ) (htt : 0 < tt) :
    1 / (exp ((D + D * tt) / (1 + tt)) + 1) = 1 / (exp D + 1) := by
  field_simp

end AdditionEnergiesAndThermopowerOfA
